import Mathlib

/-!
# Ripple growth from finite atom size: a surface with one crest and one trough

A film grows from vertically falling atoms of radius sy at flat-film rate Fy; Ky measures smoothing by surface diffusion. Its periodic surface consists of nodes with horizontal spacing b, joined by straight facets. A node's curvature κ is the change in sin(inclination) across it, divided by b. By assumption, a facet carries the rightward volume current Ky·cos(inclination)·(κ_right−κ_left)/b, and a node rises at Fy·(1−sy·κ) minus its net outflow divided by b.

In the first theorem, x is a node's height, u and v are its left and right neighbours' heights, gy is surface tension and Oy atomic volume.

The others concern two nodes per period, crest and trough, with curvatures kap0, kap1 and vertical speeds vCrest, vTrough. The slope p=tanθ is their height difference over b; snT=sinθ, csT=cosθ. Jl and Jr are the rightward currents on the facets left and right of the crest.
-/

open Real

namespace RippleGrowthFromFiniteAtomSize

/-- The chemical potential of a node, Oy/b times the derivative of the surface energy of its two facets with respect to its height x, equals −gy·Oy times the node's discrete curvature. -/
theorem chemical_potential_proportional_to_curvature (x b gy Oy u v : ℝ) (hx : 0 < x) (hb : 0 < b) (hgy : 0 < gy) (hOy : 0 < Oy)
    (hne : √(b ^ 2 + (v - x) ^ 2) ≠ 0) (hne1 : √(b ^ 2 + (x - u) ^ 2) ≠ 0) :
    Oy / b * deriv (fun x ↦ gy * (√(b ^ 2 + (x - u) ^ 2) + √(b ^ 2 + (v - x) ^ 2))) x = (-gy) * Oy * ((v - x) / √(b ^ 2 + (v - x) ^ 2) - (x - u) / √(b ^ 2 + (x - u) ^ 2)) / b := by
  have hder : HasDerivAt (fun x ↦ gy * (√(b ^ 2 + (x - u) ^ 2) + √(b ^ 2 + (v - x) ^ 2))) _ x :=
    ((((((hasDerivAt_id' _).sub_const u).fun_pow 2).const_add (b ^ 2)).sqrt (by positivity)).fun_add (((((hasDerivAt_id' _).const_sub v).fun_pow 2).const_add (b ^ 2)).sqrt (by positivity))).const_mul gy
  rw [hder.deriv]
  ring

/-- With two nodes per period, the volume current from crest to trough along the facet right of the crest is 4·Ky·sinθ·cosθ/b². -/
theorem diffusion_current_from_crest_to_trough (b Ky p csT snT kap0 kap1 Jr : ℝ) (hb : 0 < b) (hKy : 0 < Ky) (hp : 0 < p)
    (ecsT : csT = 1 / √(1 + p ^ 2)) (esnT : snT = p / √(1 + p ^ 2))
    (ekap0 : kap0 = ((-snT) - snT) / b) (ekap1 : kap1 = (snT + snT) / b)
    (eJr : Jr = Ky * csT * (kap1 - kap0) / b) :
    Jr = 4 * Ky * snT * csT / b ^ 2 := by
  subst eJr ekap1 ekap0 esnT ecsT
  ring

/-- The crest rises at the flat-film rate Fy, plus a capture term 2·Fy·sy·sinθ/b, minus a diffusion term 8·Ky·sinθ·cosθ/b³. -/
theorem crest_speed_from_capture_and_diffusion (b Fy sy Ky p csT snT kap0 kap1 Jl Jr vCrest : ℝ) (hb : 0 < b) (hFy : 0 < Fy)
    (hsy : 0 < sy) (hKy : 0 < Ky) (hp : 0 < p) (ecsT : csT = 1 / √(1 + p ^ 2))
    (esnT : snT = p / √(1 + p ^ 2)) (ekap0 : kap0 = ((-snT) - snT) / b)
    (ekap1 : kap1 = (snT + snT) / b) (eJl : Jl = Ky * csT * (kap0 - kap1) / b)
    (eJr : Jr = Ky * csT * (kap1 - kap0) / b)
    (evCrest : vCrest = Fy * (1 - sy * kap0) - (Jr - Jl) / b) :
    vCrest = Fy + 2 * Fy * sy * snT / b - 8 * Ky * snT * csT / b ^ 3 := by
  subst evCrest eJr eJl ekap1 ekap0 esnT ecsT
  ring

/-- The vertical speeds of crest and trough add up to 2·Fy, so their mean is the growth rate of a flat film. -/
theorem mean_height_rises_at_flat_film_rate (b Fy sy Ky p csT snT kap0 kap1 Jl Jr vCrest vTrough : ℝ) (hb : 0 < b) (hFy : 0 < Fy)
    (hsy : 0 < sy) (hKy : 0 < Ky) (hp : 0 < p) (ecsT : csT = 1 / √(1 + p ^ 2))
    (esnT : snT = p / √(1 + p ^ 2)) (ekap0 : kap0 = ((-snT) - snT) / b)
    (ekap1 : kap1 = (snT + snT) / b) (eJl : Jl = Ky * csT * (kap0 - kap1) / b)
    (eJr : Jr = Ky * csT * (kap1 - kap0) / b)
    (evCrest : vCrest = Fy * (1 - sy * kap0) - (Jr - Jl) / b)
    (evTrough : vTrough = Fy * (1 - sy * kap1) - (Jl - Jr) / b) :
    vCrest + vTrough = 2 * Fy := by
  subst evTrough evCrest eJr eJl ekap1 ekap0 esnT ecsT
  ring

/-- At any positive slope p, the difference between the crest and trough speeds, divided by their height difference b·p, equals Fy·sy·k²·cosθ − Ky·k⁴·cos²θ with k = 2/b. -/
theorem relative_growth_rate_of_two_site_ripple (b Fy sy Ky p csT snT kap0 kap1 Jl Jr vCrest vTrough : ℝ) (hb : 0 < b) (hFy : 0 < Fy)
    (hsy : 0 < sy) (hKy : 0 < Ky) (hp : 0 < p) (ecsT : csT = 1 / √(1 + p ^ 2))
    (esnT : snT = p / √(1 + p ^ 2)) (ekap0 : kap0 = ((-snT) - snT) / b)
    (ekap1 : kap1 = (snT + snT) / b) (eJl : Jl = Ky * csT * (kap0 - kap1) / b)
    (eJr : Jr = Ky * csT * (kap1 - kap0) / b)
    (evCrest : vCrest = Fy * (1 - sy * kap0) - (Jr - Jl) / b)
    (evTrough : vTrough = Fy * (1 - sy * kap1) - (Jl - Jr) / b) :
    (vCrest - vTrough) / (b * p) = Fy * sy * (2 / b) ^ 2 * csT - Ky * (2 / b) ^ 4 * csT ^ 2 := by
  subst evTrough evCrest eJr eJl ekap1 ekap0 esnT ecsT
  field_simp
  ring

end RippleGrowthFromFiniteAtomSize
